import Mathlib

/-!
# Electrons in a parabolic band: the density-gradient length and the exponent of the linear response

Independent electrons with Boltzmann occupations fill a parabolic valley in equilibrium. Here ms is their mass m along x, hb is ħ, and kT is the thermal energy k_BT. The density-gradient model describes their density n with the quantum potential Λ = −(γħ²/6m)(√n)″/√n, where primes denote d/dx and g is the positive coefficient γ. At a hard wall with flat bands, the model's layer has the length scale ℓ, with ℓ² = γħ²/(6mk_BT). The quantum problem has the thermal length λ, with λ² = ħ²/(2mk_BT).

Without the wall, a weak potential proportional to exp(iqx) takes the plane wave of wave number k into k + q. Duhamel's formula gives the first-order density change as an integral of exp(−λ²[(1 − s)(k + q)² + sk²]) over k and over a dimensionless parameter s between 0 and 1.
-/

open Real

namespace ElectronsInAParabolicBandThe

/-- The squared density-gradient length ℓ² = γħ²/(6mk_BT) equals γ/3 times the squared thermal length λ² = ħ²/(2mk_BT). -/
theorem gradient_length_sq_eq_gamma_third_thermal_length_sq (g ms hb kT : ℝ) (hg : 0 < g) (hms : 0 < ms) (hhb : 0 < hb) (hkT : 0 < kT) :
    g * hb ^ 2 / (6 * ms * kT) = g / 3 * hb ^ 2 / (2 * ms * kT) := by
  ring

/-- For positive k, q and s, the bracket (1 − s)(k + q)² + sk² in the exponent of the first-order density response equals the square (k + (1 − s)q)² plus the term s(1 − s)q², which does not contain k. -/
theorem duhamel_exponent_complete_square (k q s : ℝ) (hk : 0 < k) (hq : 0 < q) (hs : 0 < s) :
    (1 - s) * (k + q) ^ 2 + s * k ^ 2 = (k + (1 - s) * q) ^ 2 + s * (1 - s) * q ^ 2 := by
  ring

end ElectronsInAParabolicBandThe
